import Mathlib

/-!
# Vacancy diffusion between a spherical void and a concentric sink

A spherical void of radius r lies in an elemental metal and exchanges vacancies with sinks on a concentric sphere of radius L. Vacancies move through the lattice by Fick's laws with the uniform diffusivity Dv, and their concentration field is quasi-steady. Their number density is c2 at the void wall and c1 at the sinks. At the distance rho from the void centre, the density is taken to be c(rho) = c1 + (c2 − c1)·r·(L − rho)/(rho·(L − r)). The outward vacancy current, in vacancies per unit time, through the concentric sphere of radius rho is −4π·rho²·Dv·dc/drho.
-/

open Real

namespace VacancyDiffusionBetweenASphericalVoid

/-- At the void wall, rho = r, the vacancy density profile takes the value c2. -/
theorem vacancy_density_at_void_wall (r L c1 c2 : ℝ) (hr : 0 < r) (hL : 0 < L) (hc1 : 0 < c1) (hc2 : 0 < c2)
    (hne : r * (L - r) ≠ 0) :
    c1 + (c2 - c1) * r * (L - r) / (r * (L - r)) = c2 := by
  grind

/-- At the sink sphere, rho = L, the vacancy density profile takes the value c1. -/
theorem vacancy_density_at_sinks (r L c1 c2 : ℝ) (hr : 0 < r) (hL : 0 < L) (hc1 : 0 < c1) (hc2 : 0 < c2)
    (hne : L * (L - r) ≠ 0) :
    c1 + (c2 - c1) * r * (L - L) / (L * (L - r)) = c1 := by
  ring

/-- For the given density profile, the outward vacancy current through the concentric sphere of radius rho is 4π·Dv·(c2 − c1)·r·L/(L − r), which does not depend on rho. -/
theorem outward_vacancy_current_eq (r rho L Dv c1 c2 : ℝ) (hr : 0 < r) (hrho : 0 < rho) (hL : 0 < L) (hDv : 0 < Dv)
    (hc1 : 0 < c1) (hc2 : 0 < c2) (hne : rho * (L - r) ≠ 0) (hne1 : L - r ≠ 0) :
    (-4) * π * rho ^ 2 * Dv * deriv (fun rho ↦ c1 + (c2 - c1) * r * (L - rho) / (rho * (L - r))) rho = 4 * π * Dv * (c2 - c1) * r * L / (L - r) := by
  have hder : HasDerivAt (fun rho ↦ c1 + (c2 - c1) * r * (L - rho) / (rho * (L - r))) _ rho :=
    ((((hasDerivAt_id' _).const_sub L).const_mul ((c2 - c1) * r)).fun_div ((hasDerivAt_id' _).mul_const (L - r)) hne).const_add c1
  rw [hder.deriv]
  field_simp
  ring

end VacancyDiffusionBetweenASphericalVoid
